import Mathlib

/-!
# Stiffness of a simple cubic array of sintered spheres

Equal spheres of radius Rs form a simple cubic array, bonded over circular necks of radius a and loaded along a cube axis. The metal is isotropic and linearly elastic, with Young's modulus Ey and Poisson ratio v; Lel = Ey/(2(1 − v²)).

The following are premises. A unit normal point force on a half-space displaces the surface normally, at distance s, by (1 − v²)/(π·Ey·s) (Boussinesq). To leading order in a/Rs, each of a sphere's two loaded necks contributes a compliance 1/(4·Lel·a), so the sphere's elongation per force is Z = 2/(4·Lel·a), and the array's effective modulus is 1/(2·Rs·Z). On a whole sphere without surface shear, a radial traction given by the Legendre polynomial Pₗ produces the radial surface displacement cₗPₗ, where

cₗ = (Rs(1 + v)/Ey)·(2(1 − v)l² + vl − 1 + 2v)/((l − 1)(l² + (1 + 2v)l + 1 + v)).
-/

open Real

namespace StiffnessOfASimpleCubicArray

/-- With Lel = Ey/(2(1 − v²)), Boussinesq's normal surface displacement per unit force, (1 − v²)/(π·Ey·s), equals 1/(2π·Lel·s). -/
theorem boussinesq_displacement_in_point_source_form (Ey s v Lel : ℝ) (hEy : 0 < Ey) (hs : 0 < s) (hv : 0 < v) (hne : 2 * (1 - v ^ 2) ≠ 0)
    (hne1 : 2 * π * Lel * s ≠ 0) (eLel : Lel = Ey / (2 * (1 - v ^ 2))) :
    (1 - v ^ 2) / (π * Ey * s) = 1 / (2 * π * Lel * s) := by
  subst eLel
  field_simp

/-- With the compliance Z = 2/(4·Lel·a) and Lel = Ey/(2(1 − v²)), the effective modulus 1/(2·Rs·Z) divided by Ey equals a/(2·Rs·(1 − v²)). -/
theorem relative_effective_modulus_from_neck_compliance (a Rs Ey v Lel : ℝ) (ha : 0 < a) (hRs : 0 < Rs) (hEy : 0 < Ey) (hv : 0 < v)
    (hne : 2 * (1 - v ^ 2) ≠ 0) (hne1 : 2 * Rs * 2 / (4 * Lel * a) ≠ 0)
    (hne2 : 4 * Lel * a ≠ 0) (hne3 : 2 * Rs * (1 - v ^ 2) ≠ 0)
    (eLel : Lel = Ey / (2 * (1 - v ^ 2))) :
    1 / (2 * Rs * 2 / (4 * Lel * a)) / Ey = a / (2 * Rs * (1 - v ^ 2)) := by
  subst eLel
  field_simp
  ring

/-- At l = 0, the expression for the sphere's elastic response coefficient cₗ reduces to Rs(1 − 2v)/Ey, the hydrostatic radial displacement per unit traction. -/
theorem sphere_mode_coefficient_at_zero_is_hydrostatic (Rs Ey v : ℝ) (hRs : 0 < Rs) (hEy : 0 < Ey) (hv : 0 < v)
    (hne : (0 - 1) * (0 ^ 2 + (1 + 2 * v) * 0 + 1 + v) ≠ 0) :
    Rs * (1 + v) * ((2 * (1 - v) * 0 ^ 2 + v * 0 - 1 + 2 * v) / ((0 - 1) * (0 ^ 2 + (1 + 2 * v) * 0 + 1 + v))) / Ey = Rs * (1 - 2 * v) / Ey := by
  field_simp
  ring

end StiffnessOfASimpleCubicArray
